import Mathlib

/-!
# Two steps toward the flicker noise of two adjacent averaging windows

An ideal integrator subtracts the averages of stationary, zero-mean noise over two adjacent windows of equal length τ. For flicker noise, with spectrum K/f at frequency f, the variance of this difference can be computed in two ways.

In the frequency route, u = πfτ is the dimensionless frequency. The variance is 4K times the integral of sin⁴u/u³ over u > 0, and integrating by parts requires the derivative of sin⁴u.

In the trap route, the noise comes from independent two-state traps with relaxation rates λ distributed uniformly in ln λ. With z = λτ, one trap contributes in proportion to N(z)/z², where N(z) = 2z − 3 + 4 exp(−z) − exp(−2z). Summing over traps uses the Laplace transform of N′(z) = 2 − 4 exp(−z) + 2 exp(−2z); y is the dimensionless Laplace variable conjugate to z.
-/

open Real

namespace TwoStepsTowardTheFlickerNoise

/-- At every positive dimensionless frequency u, the derivative of sin⁴u with respect to u is 4 sin³u cos u. -/
theorem deriv_sin_fourth_power (u : ℝ) (hu : 0 < u) :
    deriv (fun u ↦ (sin u) ^ 4) u = 4 * (sin u) ^ 3 * cos u := by
  have hder : HasDerivAt (fun u ↦ (sin u) ^ 4) _ u :=
    (hasDerivAt_id' _).sin.fun_pow 4
  rw [hder.deriv]
  ring

/-- For y > 0, the sum 2/y − 4/(y + 1) + 2/(y + 2), whose three terms arise in the Laplace transform of N′, equals 4/[y(y + 1)(y + 2)]. -/
theorem trap_laplace_terms_combine_into_one_fraction (y : ℝ) (hy : 0 < y) :
    2 / y - 4 / (y + 1) + 2 / (y + 2) = 4 / (y * (y + 1) * (y + 2)) := by
  field_simp
  ring

end TwoStepsTowardTheFlickerNoise
